import Mathlib

/-!
# Hydrogen in a carbon layer from a resonant fluorine-19 yield

Fluorine-19 ions slow down in a uniform layer of carbon and hydrogen, and a resonant reaction with hydrogen yields gamma counts. Energy loss is modelled as drift and diffusion: s is the mean energy loss per path length and b the growth of the energy variance per path length, both constant. At ion energy u, below the starting energy, phi is a trial form of the mean path length spent per unit energy, and k is the coefficient of its exponential term.

For the measurement, yy is the mean corrected count, and ratio is the number of hydrogen atoms per carbon atom. The stopping cross-sections per atom at the resonance energy are em for carbon and eh for hydrogen, and their contributions add. The constant cc is the number of ions times the mean counts per reaction times the integral of the reaction cross-section over laboratory ion energy. Few ions react, and the resonance is crossed wholly inside the layer.
-/

open Real

namespace HydrogenInACarbonLayerFrom

/-- A path length per unit energy that is the sum of 1/s and the exponential term k·exp(−2su/b) satisfies the once-integrated drift-diffusion equation s·phi + (b/2)·dphi/du = 1. -/
theorem path_length_per_energy_solves_integrated_drift_diffusion (s b k u phi : ℝ) (hs : 0 < s) (hb : 0 < b) (hk : 0 < k)
    (ephi : phi = 1 / s + k * exp ((-2) * s * u / b)) :
    s * phi + b / 2 * deriv (fun u ↦ 1 / s + k * exp ((-2) * s * u / b)) u = 1 := by
  subst ephi
  have hder : HasDerivAt (fun u ↦ 1 / s + k * exp ((-2) * s * u / b)) _ u :=
    ((((hasDerivAt_id' _).const_mul ((-2) * s)).div_const b).exp.const_mul k).const_add (1 / s)
  rw [hder.deriv]
  field_simp
  ring

/-- For the hydrogen-to-carbon ratio em·yy/(cc − eh·yy), the relative change per relative change of the count is cc/(cc − eh·yy), with cc, em and eh held fixed. -/
theorem relative_sensitivity_of_hydrogen_carbon_ratio_to_count (cc em eh yy ratio : ℝ) (hcc : 0 < cc) (hem : 0 < em) (heh : 0 < eh) (hyy : 0 < yy)
    (hne : cc - eh * yy ≠ 0) (hne1 : ratio ≠ 0) (eratio : ratio = em * yy / (cc - eh * yy)) :
    yy * deriv (fun yy ↦ em * yy / (cc - eh * yy)) yy / ratio = cc / (cc - eh * yy) := by
  subst eratio
  have hder : HasDerivAt (fun yy ↦ em * yy / (cc - eh * yy)) _ yy :=
    ((hasDerivAt_id' _).const_mul em).fun_div (((hasDerivAt_id' _).const_mul eh).const_sub cc) hne
  rw [hder.deriv]
  field_simp
  ring

end HydrogenInACarbonLayerFrom
